import Mathlib

/-!
# Stiffening and bifurcation of a wafer bent by a stressed film

A thin film with equibiaxial force per length fs (tension positive, stiffness neglected) bends a free, isotropic elastic wafer, modelled as a von Kármán plate of uniform curvature. The wafer has radius Rs, thickness hs, Young's modulus Ys, Poisson ratio nu, biaxial modulus Ms = Ys/(1−nu) and plate modulus Cp = Ys/(1−nu²); ks is its curvature as a spherical bowl. The theorems take ks and nu positive. Linear theory gives the uniform midplane strain ez and the Stoney curvature, written kS or kz. At radius r, ur is the radial displacement, erad and ehoop are the radial and hoop midplane strains minus ez, and Nrad and Nhoop are the corresponding membrane forces per length of wafer and film together. Ubowl is the bowl's energy up to a constant. Reduced curvatures are curvatures times Rs²/(4hs); the reduced load p0 is the reduced Stoney curvature.
-/

open Real

namespace StiffeningAndBifurcationOfAWafer

/-- For the radial displacement ur = ez·r + ks²·r·[(1−nu)Rs² − (3−nu)r²]/16, the hoop strain ur/r minus ez equals ks²·[(1−nu)Rs² − (3−nu)r²]/16. -/
theorem hoop_strain_from_radial_displacement (r Ys hs Rs ks fs nu ehoop Ms ez ur : ℝ) (hr : 0 < r) (hYs : 0 < Ys) (hhs : 0 < hs)
    (hRs : 0 < Rs) (hks : 0 < ks) (hnu : 0 < nu) (hne : 1 - nu ≠ 0) (hne1 : Ms * hs ≠ 0)
    (eehoop : ehoop = ks ^ 2 * ((1 - nu) * Rs ^ 2 - (3 - nu) * r ^ 2) / 16)
    (eMs : Ms = Ys / (1 - nu)) (eez : ez = (-fs) / (Ms * hs))
    (eur : ur = ez * r + ks ^ 2 * r * ((1 - nu) * Rs ^ 2 - (3 - nu) * r ^ 2) / 16) :
    ur / r - ez = ehoop := by
  subst eur eez eMs eehoop
  field_simp
  ring

/-- Hooke's law in plane stress, applied to the bowl's strains erad and ehoop, gives the radial membrane force Nrad = Ys·hs·ks²·(Rs² − r²)/16. -/
theorem radial_membrane_force_of_bowl (r Ys hs Rs ks nu Cp ehoop erad Nrad : ℝ) (hr : 0 < r) (hYs : 0 < Ys) (hhs : 0 < hs)
    (hRs : 0 < Rs) (hks : 0 < ks) (hnu : 0 < nu) (hne : 1 - nu ^ 2 ≠ 0)
    (eCp : Cp = Ys / (1 - nu ^ 2))
    (eehoop : ehoop = ks ^ 2 * ((1 - nu) * Rs ^ 2 - (3 - nu) * r ^ 2) / 16)
    (eerad : erad = ks ^ 2 * ((1 - nu) * Rs ^ 2 - (1 - 3 * nu) * r ^ 2) / 16)
    (eNrad : Nrad = hs * Cp * (erad + nu * ehoop)) :
    Nrad = Ys * hs * ks ^ 2 * (Rs ^ 2 - r ^ 2) / 16 := by
  subst eNrad eerad eehoop eCp
  field_simp
  ring

/-- Hooke's law in plane stress, applied to the bowl's strains erad and ehoop, gives the hoop membrane force Nhoop = Ys·hs·ks²·(Rs² − 3r²)/16. -/
theorem hoop_membrane_force_of_bowl (r Ys hs Rs ks nu Cp ehoop erad Nhoop : ℝ) (hr : 0 < r) (hYs : 0 < Ys) (hhs : 0 < hs)
    (hRs : 0 < Rs) (hks : 0 < ks) (hnu : 0 < nu) (hne : 1 - nu ^ 2 ≠ 0)
    (eCp : Cp = Ys / (1 - nu ^ 2))
    (eehoop : ehoop = ks ^ 2 * ((1 - nu) * Rs ^ 2 - (3 - nu) * r ^ 2) / 16)
    (eerad : erad = ks ^ 2 * ((1 - nu) * Rs ^ 2 - (1 - 3 * nu) * r ^ 2) / 16)
    (eNhoop : Nhoop = hs * Cp * (ehoop + nu * erad)) :
    Nhoop = Ys * hs * ks ^ 2 * (Rs ^ 2 - 3 * r ^ 2) / 16 := by
  subst eNhoop eerad eehoop eCp
  field_simp
  ring

/-- With the Stoney curvature kS = 6fs/(Ms·hs²), the reduced load kS·Rs²/(4hs) equals 3Rs²·fs/(2Ms·hs³). -/
theorem reduced_load_in_terms_of_film_force (Ys hs Rs fs nu Ms kS : ℝ) (hYs : 0 < Ys) (hhs : 0 < hs) (hRs : 0 < Rs) (hnu : 0 < nu)
    (hne : 1 - nu ≠ 0) (hne1 : Ms * hs ^ 2 ≠ 0) (hne2 : 2 * Ms * hs ^ 3 ≠ 0)
    (eMs : Ms = Ys / (1 - nu)) (ekS : kS = 6 * fs / (Ms * hs ^ 2)) :
    kS * Rs ^ 2 / (4 * hs) = 3 * Rs ^ 2 * fs / (2 * Ms * hs ^ 3) := by
  subst ekS eMs
  ring

/-- When both principal curvatures equal ks, the expression for the bending plus membrane energy of a shape of uniform curvature reduces to the bowl's energy Ubowl. -/
theorem energy_at_equal_principal_curvatures_eq_bowl_energy (Ys hs Rs ks kz nu Ubowl : ℝ) (hYs : 0 < Ys) (hhs : 0 < hs) (hRs : 0 < Rs) (hks : 0 < ks)
    (hnu : 0 < nu) (hne : 12 * (1 - nu) ≠ 0) (hne1 : 24 * (1 - nu ^ 2) ≠ 0)
    (eUbowl : Ubowl = π * Rs ^ 2 * Ys * hs ^ 3 * (ks - kz) ^ 2 / (12 * (1 - nu)) + π * Ys * hs * Rs ^ 6 * ks ^ 4 / 384) :
    π * Rs ^ 2 * Ys * hs ^ 3 / (24 * (1 - nu ^ 2)) * ((ks - kz) ^ 2 + (ks - kz) ^ 2 + 2 * nu * (ks - kz) * (ks - kz)) + π * Ys * hs * Rs ^ 6 * ks ^ 2 * ks ^ 2 / 384 = Ubowl := by
  subst eUbowl
  grind

/-- At the critical reduced curvature q = 1/√(1+nu), the reduced load q·[1 + (1−nu)q²] given by the stiffening law equals 2/(1+nu)^(3/2). -/
theorem stiffening_law_load_at_critical_curvature (nu : ℝ) (hnu : 0 < nu) :
    1 / √(1 + nu) * (1 + (1 - nu) * (1 / √(1 + nu)) ^ 2) = 2 / (√(1 + nu)) ^ 3 := by
  field_simp
  rw [Real.sq_sqrt (by positivity)]
  ring

/-- With the reduced mean curvature m = (1+nu)·p0/2 of the non-spherical branches, the expression m² − 1/(1+nu) for the squared half-difference of the reduced principal curvatures equals (1+nu)²/4 times the difference between p0² and the squared critical load 4/(1+nu)³. -/
theorem squared_asymmetry_on_nonspherical_branch (p0 nu : ℝ) (hnu : 0 < nu) :
    ((1 + nu) * p0 / 2) ^ 2 - 1 / (1 + nu) = (1 + nu) ^ 2 / 4 * (p0 ^ 2 - 4 / (1 + nu) ^ 3) := by
  field_simp
  ring

end StiffeningAndBifurcationOfAWafer
